import Mathlib

/-!
# Cyclotron orbits in a layered metal: area modulation and cyclotron mass

A layered metal has conducting planes a distance d apart, with in-plane electron mass ms and hopping −tt between adjacent planes. The band is hb²k²/(2·ms) − 2·tt·cos(k_z·d), where hb is the reduced Planck constant and k the in-plane wave number. Each plane has a circular Fermi contour of radius kf and Fermi energy E_F = hb²·kf²/(2·ms). A magnetic field is tilted by the angle th from the normal to the planes. Motion is semiclassical, with tt/E_F ≪ 1 and (tt/E_F)·kf·d·tan th ≪ 1.

To first order in tt, a Fermi-surface orbit whose plane cuts the k_z axis at k₀ has area A given by

A·cos th = π·kf² + (4π·ms·tt/hb²)·J₀(kf·d·tan th)·cos(k₀·d),

where J₀ is the Bessel function. Neglecting tt, an orbit of energy en has area 2π·ms·en/(hb²·cos th). The cyclotron mass is (hb²/2π)·∂A/∂en. These formulas are taken as given.
-/

open Real

namespace CyclotronOrbitsInALayeredMetal

/-- The coefficient 4π·ms·tt/hb² of the modulation of the projected orbit area, divided by kf², equals 2π·tt/E_F, where E_F = hb²·kf²/(2·ms). -/
theorem area_modulation_coefficient_over_kf_sq (tt kf ms hb : ℝ) (htt : 0 < tt) (hkf : 0 < kf) (hms : 0 < ms) (hhb : 0 < hb) :
    4 * π * ms * tt / hb ^ 2 / kf ^ 2 = 2 * π * tt / (hb ^ 2 * kf ^ 2 / (2 * ms)) := by
  field_simp
  ring

/-- For cos th ≠ 0, hb²/(2π) times the derivative of the leading-order orbit area 2π·ms·en/(hb²·cos th) with respect to the energy en, which is the leading-order cyclotron mass, equals ms/cos th. -/
theorem leading_order_cyclotron_mass_eq_mass_div_cos (en ms hb th : ℝ) (hen : 0 < en) (hms : 0 < ms) (hhb : 0 < hb) (hth : 0 < th)
    (hne : hb ^ 2 * cos th ≠ 0) (hne1 : cos th ≠ 0) :
    hb ^ 2 / (2 * π) * deriv (fun en ↦ 2 * π * ms * en / (hb ^ 2 * cos th)) en = ms / cos th := by
  have hder : HasDerivAt (fun en ↦ 2 * π * ms * en / (hb ^ 2 * cos th)) _ en :=
    ((hasDerivAt_id' _).const_mul (2 * π * ms)).div_const (hb ^ 2 * cos th)
  rw [hder.deriv]
  field_simp

end CyclotronOrbitsInALayeredMetal
